import Mathlib

/-!
# Interface charge and transient current in a leaky bilayer

Two plane ohmic dielectric layers in series lie between metal electrodes. Layers 1 and 2 have absolute permittivities p1, p2, conductivities g1, g2 and thicknesses l1, l2, all constant. The stack is initially free of charge. At t = 0 the electrode on layer 1 is raised to the constant voltage U relative to the other. Fields and currents count positive from layer 1 to layer 2.

At time t after the step, qt is the free interface charge per area, and Eat and Ebt are the fields in layers 1 and 2. The relaxation time is ts = Ms/Ns, with Ms = p1·l2 + p2·l1 and Ns = g1·l2 + g2·l1; further, Ds = p2·g1 − p1·g2. Jss is the steady current density and Jtr the decaying part of the charging current density. Edis is the field in layer 1 after a short circuit from the steady state, with t then counted from the short circuit.
-/

open Real

namespace InterfaceChargeAndTransientCurrentIn

/-- The displacement in layer 2 minus that in layer 1 equals the free interface charge per area at time t. -/
theorem displacement_jump_eq_interface_charge (p1 p2 g1 g2 l1 l2 U t Ms Ds Ns ts qt Eat Ebt : ℝ) (hp1 : 0 < p1) (hp2 : 0 < p2)
    (hg1 : 0 < g1) (hg2 : 0 < g2) (hl1 : 0 < l1) (hl2 : 0 < l2) (hU : 0 < U) (ht : 0 < t)
    (eMs : Ms = p1 * l2 + p2 * l1) (eDs : Ds = p2 * g1 - p1 * g2)
    (eNs : Ns = g1 * l2 + g2 * l1) (ets : ts = Ms / Ns)
    (eqt : qt = U * Ds / Ns * (1 - exp ((-t) / ts))) (eEat : Eat = (p2 * U - l2 * qt) / Ms)
    (eEbt : Ebt = (p1 * U + l1 * qt) / Ms) :
    p2 * Ebt - p1 * Eat = qt := by
  subst eEbt eEat eqt ets eNs eDs eMs
  field_simp
  ring

/-- The time derivative of the free interface charge per area equals the conduction current density in layer 1 minus that in layer 2. -/
theorem interface_charge_rate_eq_conduction_current_difference (p1 p2 g1 g2 l1 l2 U t Ms Ds Ns ts qt Eat Ebt : ℝ) (hp1 : 0 < p1) (hp2 : 0 < p2)
    (hg1 : 0 < g1) (hg2 : 0 < g2) (hl1 : 0 < l1) (hl2 : 0 < l2) (hU : 0 < U) (ht : 0 < t)
    (eMs : Ms = p1 * l2 + p2 * l1) (eDs : Ds = p2 * g1 - p1 * g2)
    (eNs : Ns = g1 * l2 + g2 * l1) (ets : ts = Ms / Ns)
    (eqt : qt = U * Ds / Ns * (1 - exp ((-t) / ts))) (eEat : Eat = (p2 * U - l2 * qt) / Ms)
    (eEbt : Ebt = (p1 * U + l1 * qt) / Ms) :
    deriv (fun t ↦ U * (p2 * g1 - p1 * g2) / (g1 * l2 + g2 * l1) * (1 - exp ((-t) / ((p1 * l2 + p2 * l1) / (g1 * l2 + g2 * l1))))) t = g1 * Eat - g2 * Ebt := by
  subst eEbt eEat eqt ets eNs eDs eMs
  have hder : HasDerivAt (fun t ↦ U * (p2 * g1 - p1 * g2) / (g1 * l2 + g2 * l1) * (1 - exp ((-t) / ((p1 * l2 + p2 * l1) / (g1 * l2 + g2 * l1))))) _ t :=
    (((hasDerivAt_id' _).fun_neg.div_const ((p1 * l2 + p2 * l1) / (g1 * l2 + g2 * l1))).exp.const_sub 1).const_mul (U * (p2 * g1 - p1 * g2) / (g1 * l2 + g2 * l1))
  rw [hder.deriv]
  field_simp
  ring

/-- The steady free interface charge per area, U·Ds/Ns, equals the steady current density times the difference between the dielectric relaxation times of layer 2 and layer 1. -/
theorem steady_interface_charge_eq_current_mul_relaxation_time_difference (p1 p2 g1 g2 l1 l2 U Ds Ns Jss : ℝ) (hp1 : 0 < p1) (hp2 : 0 < p2) (hg1 : 0 < g1)
    (hg2 : 0 < g2) (hl1 : 0 < l1) (hl2 : 0 < l2) (hU : 0 < U) (eDs : Ds = p2 * g1 - p1 * g2)
    (eNs : Ns = g1 * l2 + g2 * l1) (eJss : Jss = U * g1 * g2 / Ns) :
    Jss * (p2 / g2 - p1 / g1) = U * Ds / Ns := by
  subst eJss eNs eDs
  field_simp

/-- During charging, the conduction and displacement current densities in layer 1 add up to the steady current density plus the decaying part Jtr. -/
theorem total_current_layer_one_eq_steady_add_transient (p1 p2 g1 g2 l1 l2 U t Ms Ds Ns ts qt Eat Jss Jtr : ℝ) (hp1 : 0 < p1) (hp2 : 0 < p2)
    (hg1 : 0 < g1) (hg2 : 0 < g2) (hl1 : 0 < l1) (hl2 : 0 < l2) (hU : 0 < U) (ht : 0 < t)
    (eMs : Ms = p1 * l2 + p2 * l1) (eDs : Ds = p2 * g1 - p1 * g2)
    (eNs : Ns = g1 * l2 + g2 * l1) (ets : ts = Ms / Ns)
    (eqt : qt = U * Ds / Ns * (1 - exp ((-t) / ts))) (eEat : Eat = (p2 * U - l2 * qt) / Ms)
    (eJss : Jss = U * g1 * g2 / Ns)
    (eJtr : Jtr = U * Ds ^ 2 * l1 * l2 / (Ms ^ 2 * Ns) * exp ((-t) / ts)) :
    g1 * Eat + p1 * deriv (fun t ↦ (p2 * U - l2 * (U * (p2 * g1 - p1 * g2) / (g1 * l2 + g2 * l1) * (1 - exp ((-t) / ((p1 * l2 + p2 * l1) / (g1 * l2 + g2 * l1)))))) / (p1 * l2 + p2 * l1)) t = Jss + Jtr := by
  subst eJtr eJss eEat eqt ets eNs eDs eMs
  have hder : HasDerivAt (fun t ↦ (p2 * U - l2 * (U * (p2 * g1 - p1 * g2) / (g1 * l2 + g2 * l1) * (1 - exp ((-t) / ((p1 * l2 + p2 * l1) / (g1 * l2 + g2 * l1)))))) / (p1 * l2 + p2 * l1)) _ t :=
    ((((((hasDerivAt_id' _).fun_neg.div_const ((p1 * l2 + p2 * l1) / (g1 * l2 + g2 * l1))).exp.const_sub 1).const_mul (U * (p2 * g1 - p1 * g2) / (g1 * l2 + g2 * l1))).const_mul l2).const_sub (p2 * U)).div_const (p1 * l2 + p2 * l1)
  rw [hder.deriv]
  field_simp
  ring

/-- During charging, the conduction and displacement current densities in layer 2 add up to the steady current density plus the decaying part Jtr. -/
theorem total_current_layer_two_eq_steady_add_transient (p1 p2 g1 g2 l1 l2 U t Ms Ds Ns ts qt Ebt Jss Jtr : ℝ) (hp1 : 0 < p1) (hp2 : 0 < p2)
    (hg1 : 0 < g1) (hg2 : 0 < g2) (hl1 : 0 < l1) (hl2 : 0 < l2) (hU : 0 < U) (ht : 0 < t)
    (eMs : Ms = p1 * l2 + p2 * l1) (eDs : Ds = p2 * g1 - p1 * g2)
    (eNs : Ns = g1 * l2 + g2 * l1) (ets : ts = Ms / Ns)
    (eqt : qt = U * Ds / Ns * (1 - exp ((-t) / ts))) (eEbt : Ebt = (p1 * U + l1 * qt) / Ms)
    (eJss : Jss = U * g1 * g2 / Ns)
    (eJtr : Jtr = U * Ds ^ 2 * l1 * l2 / (Ms ^ 2 * Ns) * exp ((-t) / ts)) :
    g2 * Ebt + p2 * deriv (fun t ↦ (p1 * U + l1 * (U * (p2 * g1 - p1 * g2) / (g1 * l2 + g2 * l1) * (1 - exp ((-t) / ((p1 * l2 + p2 * l1) / (g1 * l2 + g2 * l1)))))) / (p1 * l2 + p2 * l1)) t = Jss + Jtr := by
  subst eJtr eJss eEbt eqt ets eNs eDs eMs
  have hder : HasDerivAt (fun t ↦ (p1 * U + l1 * (U * (p2 * g1 - p1 * g2) / (g1 * l2 + g2 * l1) * (1 - exp ((-t) / ((p1 * l2 + p2 * l1) / (g1 * l2 + g2 * l1)))))) / (p1 * l2 + p2 * l1)) _ t :=
    ((((((hasDerivAt_id' _).fun_neg.div_const ((p1 * l2 + p2 * l1) / (g1 * l2 + g2 * l1))).exp.const_sub 1).const_mul (U * (p2 * g1 - p1 * g2) / (g1 * l2 + g2 * l1))).const_mul l1).const_add (p1 * U)).div_const (p1 * l2 + p2 * l1)
  rw [hder.deriv]
  field_simp
  ring

/-- After the short circuit, the total current density in layer 1, conduction plus displacement, is the negative of the decaying part of the charging current density at the same elapsed time. -/
theorem discharge_current_eq_neg_charging_transient (p1 p2 g1 g2 l1 l2 U t Ds Ms Ns ts Edis Jtr : ℝ) (hp1 : 0 < p1) (hp2 : 0 < p2)
    (hg1 : 0 < g1) (hg2 : 0 < g2) (hl1 : 0 < l1) (hl2 : 0 < l2) (hU : 0 < U) (ht : 0 < t)
    (eDs : Ds = p2 * g1 - p1 * g2) (eMs : Ms = p1 * l2 + p2 * l1)
    (eNs : Ns = g1 * l2 + g2 * l1) (ets : ts = Ms / Ns)
    (eEdis : Edis = (-l2) * U * Ds / (Ns * Ms) * exp ((-t) / ts))
    (eJtr : Jtr = U * Ds ^ 2 * l1 * l2 / (Ms ^ 2 * Ns) * exp ((-t) / ts)) :
    g1 * Edis + p1 * deriv (fun t ↦ (-l2) * U * (p2 * g1 - p1 * g2) / ((g1 * l2 + g2 * l1) * (p1 * l2 + p2 * l1)) * exp ((-t) / ((p1 * l2 + p2 * l1) / (g1 * l2 + g2 * l1)))) t = -Jtr := by
  subst eJtr eEdis ets eNs eMs eDs
  have hder : HasDerivAt (fun t ↦ (-l2) * U * (p2 * g1 - p1 * g2) / ((g1 * l2 + g2 * l1) * (p1 * l2 + p2 * l1)) * exp ((-t) / ((p1 * l2 + p2 * l1) / (g1 * l2 + g2 * l1)))) _ t :=
    ((hasDerivAt_id' _).fun_neg.div_const ((p1 * l2 + p2 * l1) / (g1 * l2 + g2 * l1))).exp.const_mul ((-l2) * U * (p2 * g1 - p1 * g2) / ((g1 * l2 + g2 * l1) * (p1 * l2 + p2 * l1)))
  rw [hder.deriv]
  field_simp
  ring

end InterfaceChargeAndTransientCurrentIn
